import Mathlib

/-!
# One-phonon linewidths of a split doublet in a crystal

A defect's excited doublet, with energy splitting Dq, gives lines R1 (lower level) and R2 (upper level). The only broadening is weak one-phonon transfer between the levels through local strain, with coupling magnitude Vq. The crystal has volume Om, mass density rq and temperature Tq. Its three acoustic branches have linear dispersion and share the coupling and the sound velocity vq. Further, w is the phonon angular frequency, hb the reduced Planck constant and kq Boltzmann's constant.

Both x and xq denote Dq/(kq·Tq); nq = 1/(exp(xq) − 1) is the resonant phonon occupation, and W0q = 3·Vq²·Dq³/(2π·rq·vq⁵·hb⁴) the spontaneous phonon emission rate. The premises are the golden rule, the squared strain per mode hb·w/(2·rq·Om·vq²), and the full widths at half maximum in hertz: G1 = W0q·nq/(2π) for R1 and G2 = W0q·(nq+1)/(2π) for R2.
-/

open Real

namespace OnePhononLinewidthsOfASplit

/-- The number of modes of the three acoustic branches below angular frequency w has the derivative 3·Om·w²/(2π²·vq³) with respect to w. -/
theorem acoustic_mode_density (w Om vq : ℝ) (hw : 0 < w) (hOm : 0 < Om) (hvq : 0 < vq) :
    deriv (fun w ↦ 3 * Om * (4 * π / 3) * (w / vq) ^ 3 / (2 * π) ^ 3) w = 3 * Om * w ^ 2 / (2 * π ^ 2 * vq ^ 3) := by
  have hder : HasDerivAt (fun w ↦ 3 * Om * (4 * π / 3) * (w / vq) ^ 3 / (2 * π) ^ 3) _ w :=
    ((((hasDerivAt_id' _).div_const vq).fun_pow 3).const_mul (3 * Om * (4 * π / 3))).div_const ((2 * π) ^ 3)
  rw [hder.deriv]
  grind

/-- The golden-rule product of 2π·Vq²/hb², the squared strain per mode and the mode density, taken at angular frequency Dq/hb, equals W0q. The crystal volume cancels. -/
theorem golden_rule_product_eq_emission_rate (Om hb Vq Dq rq vq W0q : ℝ) (hOm : 0 < Om) (hhb : 0 < hb) (hVq : 0 < Vq) (hDq : 0 < Dq)
    (hrq : 0 < rq) (hvq : 0 < vq)
    (eW0q : W0q = 3 * Vq ^ 2 * Dq ^ 3 / (2 * π * rq * vq ^ 5 * hb ^ 4)) :
    2 * π / hb ^ 2 * Vq ^ 2 * hb * (Dq / hb) / (2 * rq * Om * vq ^ 2) * 3 * Om * (Dq / hb) ^ 2 / (2 * π ^ 2 * vq ^ 3) = W0q := by
  subst eW0q
  field_simp

/-- For x > 0, the phonon occupation n = 1/(exp(x) − 1) has the derivative −n(n + 1) with respect to x. -/
theorem phonon_occupation_derivative (x : ℝ) (hx : 0 < x) (hne : exp x - 1 ≠ 0) :
    deriv (fun x ↦ 1 / (exp x - 1)) x = (-(1 / (exp x - 1))) * (1 / (exp x - 1) + 1) := by
  have hder : HasDerivAt (fun x ↦ 1 / (exp x - 1)) _ x :=
    (hasDerivAt_const _ 1).fun_div ((hasDerivAt_id' _).exp.sub_const 1) hne
  rw [hder.deriv]
  field_simp
  ring

/-- The width of R2 exceeds that of R1 by W0q/(2π), which does not depend on temperature. -/
theorem width_difference_eq_emission_rate_div_two_pi (hb Vq Dq rq vq kq Tq W0q xq nq G1 G2 : ℝ) (hhb : 0 < hb) (hVq : 0 < Vq) (hDq : 0 < Dq)
    (hrq : 0 < rq) (hvq : 0 < vq) (hkq : 0 < kq) (hTq : 0 < Tq) (hne : exp xq - 1 ≠ 0)
    (eW0q : W0q = 3 * Vq ^ 2 * Dq ^ 3 / (2 * π * rq * vq ^ 5 * hb ^ 4))
    (exq : xq = Dq / (kq * Tq)) (enq : nq = 1 / (exp xq - 1)) (eG1 : G1 = W0q * nq / (2 * π))
    (eG2 : G2 = W0q * (nq + 1) / (2 * π)) :
    G2 - G1 = W0q / (2 * π) := by
  subst eG2 eG1 enq exq eW0q
  ring

/-- For x > 0, the expression x/(1 − exp(−x)) for the temperature exponent ∂ln G1/∂ln Tq of the R1 width has the derivative exp(−x)·(exp(x) − 1 − x)/(1 − exp(−x))² with respect to x. -/
theorem r1_temperature_exponent_derivative (x : ℝ) (hx : 0 < x) (hne : 1 - exp (-x) ≠ 0) (hne1 : (1 - exp (-x)) ^ 2 ≠ 0) :
    deriv (fun x ↦ x / (1 - exp (-x))) x = exp (-x) * (exp x - 1 - x) / (1 - exp (-x)) ^ 2 := by
  have hder : HasDerivAt (fun x ↦ x / (1 - exp (-x))) _ x :=
    (hasDerivAt_id' _).fun_div ((hasDerivAt_id' _).fun_neg.exp.const_sub 1) hne
  rw [hder.deriv]
  simp only [Real.exp_add, Real.exp_sub, Real.exp_neg]
  field_simp

/-- With the other parameters fixed, the logarithmic derivative of the R1 width with respect to the coupling, (Vq/G1)·∂G1/∂Vq, equals 2. -/
theorem r1_coupling_exponent_eq_two (hb Vq Dq rq vq kq Tq W0q xq nq G1 : ℝ) (hhb : 0 < hb) (hVq : 0 < Vq) (hDq : 0 < Dq)
    (hrq : 0 < rq) (hvq : 0 < vq) (hkq : 0 < kq) (hTq : 0 < Tq) (hne : exp xq - 1 ≠ 0)
    (hne1 : G1 ≠ 0) (hne2 : exp (Dq / (kq * Tq)) - 1 ≠ 0)
    (eW0q : W0q = 3 * Vq ^ 2 * Dq ^ 3 / (2 * π * rq * vq ^ 5 * hb ^ 4))
    (exq : xq = Dq / (kq * Tq)) (enq : nq = 1 / (exp xq - 1)) (eG1 : G1 = W0q * nq / (2 * π)) :
    Vq * deriv (fun Vq ↦ 3 * Vq ^ 2 * Dq ^ 3 / (2 * π * rq * vq ^ 5 * hb ^ 4) * (1 / (exp (Dq / (kq * Tq)) - 1)) / (2 * π)) Vq / G1 = 2 := by
  subst eG1 enq exq eW0q
  have hder : HasDerivAt (fun Vq ↦ 3 * Vq ^ 2 * Dq ^ 3 / (2 * π * rq * vq ^ 5 * hb ^ 4) * (1 / (exp (Dq / (kq * Tq)) - 1)) / (2 * π)) _ Vq :=
    ((((((hasDerivAt_id' _).fun_pow 2).const_mul 3).mul_const (Dq ^ 3)).div_const (2 * π * rq * vq ^ 5 * hb ^ 4)).mul_const (1 / (exp (Dq / (kq * Tq)) - 1))).div_const (2 * π)
  rw [hder.deriv]
  field_simp
  ring

/-- The ratio of the R1 width to the R2 width equals the Boltzmann factor exp(−Dq/(kq·Tq)). -/
theorem width_ratio_eq_boltzmann_factor (hb Vq Dq rq vq kq Tq W0q xq nq G1 G2 : ℝ) (hhb : 0 < hb) (hVq : 0 < Vq) (hDq : 0 < Dq)
    (hrq : 0 < rq) (hvq : 0 < vq) (hkq : 0 < kq) (hTq : 0 < Tq) (hne : exp xq - 1 ≠ 0)
    (hne1 : G2 ≠ 0) (eW0q : W0q = 3 * Vq ^ 2 * Dq ^ 3 / (2 * π * rq * vq ^ 5 * hb ^ 4))
    (exq : xq = Dq / (kq * Tq)) (enq : nq = 1 / (exp xq - 1)) (eG1 : G1 = W0q * nq / (2 * π))
    (eG2 : G2 = W0q * (nq + 1) / (2 * π)) :
    G1 / G2 = exp (-xq) := by
  subst eG2 eG1 enq exq eW0q
  simp only [Real.exp_add, Real.exp_sub, Real.exp_neg]
  field_simp
  ring

end OnePhononLinewidthsOfASplit
